import Mathlib

/-!
# Harmonic model of H₂ in a magnetic field: Gaussian orbital and determinant of the quantum geometric tensor

H₂ is modelled by two non-interacting electrons (charge −e, mass mₑ) sharing the lowest orbital of a harmonic well with angular frequencies wx along the bond (x) and wy across it (y). A uniform field B points along z, with vector potential (B/2)(−y, x, 0). The cyclotron frequency is wc = eB/mₑ; wx, wy, wc are positive, ws = wx + wy and Lam = √(ws² + wc²). The in-plane orbital is proportional to exp[−(mₑ/2ħ)(al·x² + be·y²) + i(mₑ/ħ)·ga·xy]; the Schrödinger equation imposes three conditions on al, be, ga.

For common displacements X, Y of the nuclei along x, y, the quantum geometric tensor is Q = g − iΩ/2, with quantum metric g and Berry curvature Ω. In units of mₑ/ħ, these components are taken as given: g_XX = wx(ws·wy + wc²)/(Lam·wy), g_YY = wy(ws·wx + wc²)/(Lam·wx), g_XY = 0, Ω_XY = −2wc.
-/

open Real

namespace HarmonicModelOfHInA

/-- The orbital parameters al = Lam·wx/ws and ga = wc(wx − wy)/(2ws) satisfy al² = wx² + (ga + wc/2)², the condition for the x² coefficient in the Schrödinger equation to vanish. -/
theorem gaussian_parameters_satisfy_x_squared_condition (wx wy wc ws Lam al ga : ℝ) (hwx : 0 < wx) (hwy : 0 < wy) (hwc : 0 < wc)
    (ews : ws = wx + wy) (eLam : Lam = √(ws ^ 2 + wc ^ 2)) (eal : al = Lam * wx / ws)
    (ega : ga = wc * (wx - wy) / (2 * ws)) :
    al ^ 2 = wx ^ 2 + (ga + wc / 2) ^ 2 := by
  subst ega eal eLam ews
  field_simp
  rw [Real.sq_sqrt (by positivity)]
  ring

/-- The orbital parameters be = Lam·wy/ws and ga = wc(wx − wy)/(2ws) satisfy be² = wy² + (ga − wc/2)², the condition for the y² coefficient in the Schrödinger equation to vanish. -/
theorem gaussian_parameters_satisfy_y_squared_condition (wx wy wc ws Lam be ga : ℝ) (hwx : 0 < wx) (hwy : 0 < wy) (hwc : 0 < wc)
    (ews : ws = wx + wy) (eLam : Lam = √(ws ^ 2 + wc ^ 2)) (ebe : be = Lam * wy / ws)
    (ega : ga = wc * (wx - wy) / (2 * ws)) :
    be ^ 2 = wy ^ 2 + (ga - wc / 2) ^ 2 := by
  subst ega ebe eLam ews
  field_simp
  rw [Real.sq_sqrt (by positivity)]
  ring

/-- The orbital parameters al = Lam·wx/ws, be = Lam·wy/ws and ga = wc(wx − wy)/(2ws) satisfy al(ga − wc/2) = −be(ga + wc/2), the condition for the xy coefficient in the Schrödinger equation to vanish. -/
theorem gaussian_parameters_satisfy_xy_condition (wx wy wc ws Lam al be ga : ℝ) (hwx : 0 < wx) (hwy : 0 < wy) (hwc : 0 < wc)
    (ews : ws = wx + wy) (eLam : Lam = √(ws ^ 2 + wc ^ 2)) (eal : al = Lam * wx / ws)
    (ebe : be = Lam * wy / ws) (ega : ga = wc * (wx - wy) / (2 * ws)) :
    al * (ga - wc / 2) = (-be) * (ga + wc / 2) := by
  subst ega ebe eal eLam ews
  field_simp
  ring

/-- With the given metric and curvature components, the determinant g_XX·g_YY − Ω_XY²/4 of the quantum geometric tensor equals ws²·wx·wy/Lam², in units of (mₑ/ħ)². -/
theorem geometric_tensor_determinant_closed_form (wx wy wc ws Lam : ℝ) (hwx : 0 < wx) (hwy : 0 < wy) (hwc : 0 < wc) (ews : ws = wx + wy)
    (eLam : Lam = √(ws ^ 2 + wc ^ 2)) :
    wx * (ws * wy + wc ^ 2) / (Lam * wy) * (wy * (ws * wx + wc ^ 2) / (Lam * wx)) - wc ^ 2 = ws ^ 2 * wx * wy / Lam ^ 2 := by
  subst eLam ews
  field_simp
  rw [Real.sq_sqrt (by positivity)]
  ring

end HarmonicModelOfHInA
